import Mathlib

/-!
# Matched noise power and equilibrium flux in a semiconductor

A uniform n-type semiconductor bar in a steady field acts as a noise current source with differential conductance cond > 0. It feeds a load of conductance load, whose susceptance cancels that of the bar. The power taken by the load, divided by the mean-square noise current in the band, is then load / (cond + load)².

In the equilibrium case, nondegenerate electrons are in a static potential. Here x is the position along the bar, pot the potential energy of an electron divided by the elementary charge, ut the thermal voltage kT/q at the lattice temperature T, and mob the mobility at zero field. dens is the electron density relative to its value at pot = 0, given by the Boltzmann distribution. The example profile is pot = sin x, with x and the voltages as pure numbers in fixed units. The diffusion coefficient is taken from the Einstein relation as ut · mob.
-/

open Real

namespace MatchedNoisePowerAndEquilibriumFlux

/-- At a fixed mean-square noise current, the derivative of the load power with respect to the load conductance is zero where the load conductance equals the differential conductance of the bar. -/
theorem load_power_stationary_at_matched_conductance (cond : ℝ) (hcond : 0 < cond) :
    deriv (fun load ↦ load / (cond + load) ^ 2) cond = 0 := by
  have hder : HasDerivAt (fun load ↦ load / (cond + load) ^ 2) _ cond :=
    (hasDerivAt_id' _).fun_div (((hasDerivAt_id' _).const_add cond).fun_pow 2) (by positivity)
  rw [hder.deriv]
  ring

/-- When the load conductance equals the differential conductance of the bar, the load power divided by the mean-square noise current is 1 / (4 · cond). -/
theorem load_power_at_matched_conductance (cond : ℝ) (hcond : 0 < cond) :
    cond / (cond + cond) ^ 2 = 1 / (4 * cond) := by
  field_simp
  ring

/-- For the Boltzmann density in the sine potential, the drift flux and the diffusion flux of the electrons add up to zero at every position x > 0. -/
theorem drift_diffusion_flux_zero_in_sine_potential (x ut mob pot dens : ℝ) (hx : 0 < x) (hut : 0 < ut) (hmob : 0 < mob) (epot : pot = sin x)
    (edens : dens = exp ((-pot) / ut)) :
    (-dens) * mob * deriv (fun x ↦ sin x) x - ut * mob * deriv (fun x ↦ exp ((-sin x) / ut)) x = 0 := by
  subst edens epot
  have hder1 : HasDerivAt (fun x ↦ sin x) _ x :=
    (hasDerivAt_id' _).sin
  have hder2 : HasDerivAt (fun x ↦ exp ((-sin x) / ut)) _ x :=
    ((hasDerivAt_id' _).sin.fun_neg.div_const ut).exp
  rw [hder1.deriv, hder2.deriv]
  field_simp
  ring

end MatchedNoisePowerAndEquilibriumFlux
